import Mathlib

/-!
# Minimum equivalent oxide thickness of a two-layer gate stack under a leakage ceiling

An interlayer of thickness ts and a high-permittivity layer form capacitors in series, with respective relative permittivities aI, aH and tunnelling decay constants gI, gH; kr is the reference permittivity (3.9). WKB leakage through flat barriers is J₀·exp(−2S), where S sums decay constant times thickness over the layers. A leakage ceiling Jmax requires attenuation S ≥ Ls = ½·ln(J₀/Jmax).

For gI·ts ≤ Ls, the minimum equivalent oxide thickness (EOT) is Es = kr·(ts/aI + (Ls−gI·ts)/(aH·gH)); the theorems take this formula as given. EHs = kr·Ls/(aH·gH) is the EOT at which the high-permittivity layer alone meets the ceiling. Further, xs = gI·ts/Ls is the interlayer's fraction of the required attenuation, rs = aH·gH/(aI·gI) the ratio of figures of merit, ys = 1+xs·(rs−1), rhos = xs·rs/(1−xs) the interlayer's EOT over the high-permittivity layer's, and lam a scale factor.
-/

open Real

namespace MinimumEquivalentOxideThicknessOfA

/-- The derivative of the minimum EOT with respect to the interlayer thickness ts is (kr/aI)·(1 − aI·gI/(aH·gH)). -/
theorem min_eot_slope_in_interlayer_thickness (aI aH gI gH ts Ls kr : ℝ) (haI : 0 < aI) (haH : 0 < aH) (hgI : 0 < gI) (hgH : 0 < gH)
    (hts : 0 < ts) (hLs : 0 < Ls) (hkr : 0 < kr) :
    deriv (fun ts ↦ kr * (ts / aI + (Ls - gI * ts) / (aH * gH))) ts = kr / aI * (1 - aI * gI / (aH * gH)) := by
  have hder : HasDerivAt (fun ts ↦ kr * (ts / aI + (Ls - gI * ts) / (aH * gH))) _ ts :=
    (((hasDerivAt_id' _).div_const aI).fun_add ((((hasDerivAt_id' _).const_mul gI).const_sub Ls).div_const (aH * gH))).const_mul kr
  rw [hder.deriv]
  field_simp
  ring

/-- Multiplying the interlayer's thickness and permittivity by lam > 0 and dividing its decay constant by lam leaves the minimum EOT unchanged. -/
theorem min_eot_invariant_under_interlayer_rescaling (aI aH gI gH ts Ls kr lam Es : ℝ) (haI : 0 < aI) (haH : 0 < aH) (hgI : 0 < gI)
    (hgH : 0 < gH) (hts : 0 < ts) (hLs : 0 < Ls) (hkr : 0 < kr) (hlam : 0 < lam)
    (eEs : Es = kr * (ts / aI + (Ls - gI * ts) / (aH * gH))) :
    kr * (lam * ts / (lam * aI) + (Ls - gI / lam * lam * ts) / (aH * gH)) = Es := by
  subst eEs
  field_simp

/-- The minimum EOT is the sum of EHs with weight 1 − xs and kr·Ls/(aI·gI) with weight xs. The latter is the EOT at which the interlayer material alone meets the leakage ceiling. -/
theorem min_eot_interpolates_single_layer_eots (aI aH gI gH ts Ls kr EHs Es xs : ℝ) (haI : 0 < aI) (haH : 0 < aH) (hgI : 0 < gI)
    (hgH : 0 < gH) (hts : 0 < ts) (hLs : 0 < Ls) (hkr : 0 < kr)
    (eEHs : EHs = kr * Ls / (aH * gH))
    (eEs : Es = kr * (ts / aI + (Ls - gI * ts) / (aH * gH))) (exs : xs = gI * ts / Ls) :
    Es = (1 - xs) * EHs + xs * kr * Ls / (aI * gI) := by
  subst exs eEs eEHs
  field_simp
  ring

/-- The minimum EOT equals EHs times the dimensionless factor ys = 1 + xs·(rs − 1). -/
theorem min_eot_eq_high_k_eot_mul_dimensionless_factor (aI aH gI gH ts Ls kr EHs Es rs xs ys : ℝ) (haI : 0 < aI) (haH : 0 < aH) (hgI : 0 < gI)
    (hgH : 0 < gH) (hts : 0 < ts) (hLs : 0 < Ls) (hkr : 0 < kr)
    (eEHs : EHs = kr * Ls / (aH * gH))
    (eEs : Es = kr * (ts / aI + (Ls - gI * ts) / (aH * gH))) (ers : rs = aH * gH / (aI * gI))
    (exs : xs = gI * ts / Ls) (eys : ys = 1 + xs * (rs - 1)) :
    Es = EHs * ys := by
  subst eys exs ers eEs eEHs
  field_simp
  ring

/-- For xs ≠ 1, the minimum EOT equals the interlayer's own EOT, kr·ts/aI, times 1 + 1/rhos. -/
theorem min_eot_eq_interlayer_eot_mul_one_add_inv_ratio (aI aH gI gH ts Ls kr Es rs xs rhos : ℝ) (haI : 0 < aI) (haH : 0 < aH) (hgI : 0 < gI)
    (hgH : 0 < gH) (hts : 0 < ts) (hLs : 0 < Ls) (hkr : 0 < kr) (hne : 1 - xs ≠ 0)
    (hne1 : rhos ≠ 0) (eEs : Es = kr * (ts / aI + (Ls - gI * ts) / (aH * gH)))
    (ers : rs = aH * gH / (aI * gI)) (exs : xs = gI * ts / Ls)
    (erhos : rhos = xs * rs / (1 - xs)) :
    Es = kr * ts / aI * (1 + 1 / rhos) := by
  subst erhos exs ers eEs
  field_simp

/-- The minimum EOT equals the interlayer's own EOT plus EHs, minus the EOT xs·EHs of the high-permittivity material that the interlayer replaces at equal attenuation. -/
theorem min_eot_eq_interlayer_add_high_k_sub_replaced (aI aH gI gH ts Ls kr EHs Es xs : ℝ) (haI : 0 < aI) (haH : 0 < aH) (hgI : 0 < gI)
    (hgH : 0 < gH) (hts : 0 < ts) (hLs : 0 < Ls) (hkr : 0 < kr)
    (eEHs : EHs = kr * Ls / (aH * gH))
    (eEs : Es = kr * (ts / aI + (Ls - gI * ts) / (aH * gH))) (exs : xs = gI * ts / Ls) :
    Es = kr * ts / aI + EHs - xs * EHs := by
  subst exs eEs eEHs
  field_simp
  ring

/-- The minimum EOT differs from EHs by the relative amount (rs − 1)·gI·ts/Ls, which is inversely proportional to the required attenuation Ls. -/
theorem min_eot_relative_interlayer_effect_inverse_in_attenuation (aI aH gI gH ts Ls kr EHs Es rs : ℝ) (haI : 0 < aI) (haH : 0 < aH) (hgI : 0 < gI)
    (hgH : 0 < gH) (hts : 0 < ts) (hLs : 0 < Ls) (hkr : 0 < kr)
    (eEHs : EHs = kr * Ls / (aH * gH))
    (eEs : Es = kr * (ts / aI + (Ls - gI * ts) / (aH * gH))) (ers : rs = aH * gH / (aI * gI)) :
    Es = EHs * (1 + (rs - 1) * gI * ts / Ls) := by
  subst ers eEs eEHs
  field_simp
  ring

/-- The logarithmic derivative of the minimum EOT with respect to the interlayer permittivity, (aI/Es)·∂Es/∂aI, equals −xs·rs/ys. -/
theorem min_eot_exponent_of_interlayer_permittivity (aI aH gI gH ts Ls kr Es rs xs ys : ℝ) (haI : 0 < aI) (haH : 0 < aH) (hgI : 0 < gI)
    (hgH : 0 < gH) (hts : 0 < ts) (hLs : 0 < Ls) (hkr : 0 < kr) (hne : Es ≠ 0)
    (hne1 : ys ≠ 0) (eEs : Es = kr * (ts / aI + (Ls - gI * ts) / (aH * gH)))
    (ers : rs = aH * gH / (aI * gI)) (exs : xs = gI * ts / Ls) (eys : ys = 1 + xs * (rs - 1)) :
    aI * deriv (fun aI ↦ kr * (ts / aI + (Ls - gI * ts) / (aH * gH))) aI / Es = (-xs) * rs / ys := by
  subst eys exs ers eEs
  have hder : HasDerivAt (fun aI ↦ kr * (ts / aI + (Ls - gI * ts) / (aH * gH))) _ aI :=
    (((hasDerivAt_const _ ts).fun_div (hasDerivAt_id' _) (by positivity)).add_const ((Ls - gI * ts) / (aH * gH))).const_mul kr
  rw [hder.deriv]
  field_simp
  ring

/-- The logarithmic derivative of the minimum EOT with respect to the interlayer decay constant, (gI/Es)·∂Es/∂gI, equals −xs/ys. -/
theorem min_eot_exponent_of_interlayer_decay_constant (aI aH gI gH ts Ls kr Es xs rs ys : ℝ) (haI : 0 < aI) (haH : 0 < aH) (hgI : 0 < gI)
    (hgH : 0 < gH) (hts : 0 < ts) (hLs : 0 < Ls) (hkr : 0 < kr) (hne : Es ≠ 0)
    (hne1 : ys ≠ 0) (eEs : Es = kr * (ts / aI + (Ls - gI * ts) / (aH * gH)))
    (exs : xs = gI * ts / Ls) (ers : rs = aH * gH / (aI * gI)) (eys : ys = 1 + xs * (rs - 1)) :
    gI * deriv (fun gI ↦ kr * (ts / aI + (Ls - gI * ts) / (aH * gH))) gI / Es = (-xs) / ys := by
  subst eys ers exs eEs
  have hder : HasDerivAt (fun gI ↦ kr * (ts / aI + (Ls - gI * ts) / (aH * gH))) _ gI :=
    (((((hasDerivAt_id' _).mul_const ts).const_sub Ls).div_const (aH * gH)).const_add (ts / aI)).const_mul kr
  rw [hder.deriv]
  field_simp
  ring

/-- The logarithmic derivative of the minimum EOT with respect to the required attenuation, (Ls/Es)·∂Es/∂Ls, equals 1/ys. -/
theorem min_eot_exponent_of_required_attenuation (aI aH gI gH ts Ls kr Es rs xs ys : ℝ) (haI : 0 < aI) (haH : 0 < aH) (hgI : 0 < gI)
    (hgH : 0 < gH) (hts : 0 < ts) (hLs : 0 < Ls) (hkr : 0 < kr) (hne : Es ≠ 0)
    (hne1 : ys ≠ 0) (eEs : Es = kr * (ts / aI + (Ls - gI * ts) / (aH * gH)))
    (ers : rs = aH * gH / (aI * gI)) (exs : xs = gI * ts / Ls) (eys : ys = 1 + xs * (rs - 1)) :
    Ls * deriv (fun Ls ↦ kr * (ts / aI + (Ls - gI * ts) / (aH * gH))) Ls / Es = 1 / ys := by
  subst eys exs ers eEs
  have hder : HasDerivAt (fun Ls ↦ kr * (ts / aI + (Ls - gI * ts) / (aH * gH))) _ Ls :=
    ((((hasDerivAt_id' _).sub_const (gI * ts)).div_const (aH * gH)).const_add (ts / aI)).const_mul kr
  rw [hder.deriv]
  field_simp
  ring

/-- The logarithmic derivative of the minimum EOT with respect to the interlayer thickness ts, minus those with respect to the two decay constants gI and gH, equals 1. -/
theorem thickness_exponent_sub_decay_exponents_eq_one (aI aH gI gH ts Ls kr Es : ℝ) (haI : 0 < aI) (haH : 0 < aH) (hgI : 0 < gI) (hgH : 0 < gH)
    (hts : 0 < ts) (hLs : 0 < Ls) (hkr : 0 < kr) (hne : Es ≠ 0)
    (eEs : Es = kr * (ts / aI + (Ls - gI * ts) / (aH * gH))) :
    (ts * deriv (fun ts ↦ kr * (ts / aI + (Ls - gI * ts) / (aH * gH))) ts - gI * deriv (fun gI ↦ kr * (ts / aI + (Ls - gI * ts) / (aH * gH))) gI - gH * deriv (fun gH ↦ kr * (ts / aI + (Ls - gI * ts) / (aH * gH))) gH) / Es = 1 := by
  subst eEs
  have hder1 : HasDerivAt (fun ts ↦ kr * (ts / aI + (Ls - gI * ts) / (aH * gH))) _ ts :=
    (((hasDerivAt_id' _).div_const aI).fun_add ((((hasDerivAt_id' _).const_mul gI).const_sub Ls).div_const (aH * gH))).const_mul kr
  have hder2 : HasDerivAt (fun gI ↦ kr * (ts / aI + (Ls - gI * ts) / (aH * gH))) _ gI :=
    (((((hasDerivAt_id' _).mul_const ts).const_sub Ls).div_const (aH * gH)).const_add (ts / aI)).const_mul kr
  have hder3 : HasDerivAt (fun gH ↦ kr * (ts / aI + (Ls - gI * ts) / (aH * gH))) _ gH :=
    (((hasDerivAt_const _ (Ls - gI * ts)).fun_div ((hasDerivAt_id' _).const_mul aH) (by positivity)).const_add (ts / aI)).const_mul kr
  rw [hder1.deriv, hder2.deriv, hder3.deriv]
  grind

end MinimumEquivalentOxideThicknessOfA
